import Mathlib

/-!
# Trap filling and logarithmic pull-in drift in a capacitive switch

A capacitive switch has a dielectric film of thickness ts and permittivity ε with electron traps of uniform density N. The traps start empty, capture electrons during membrane contact and stay filled. At depth x from the membrane side the capture time is τ₀·exp(x/ls), independent of voltage and trapped charge; ls = 1/(2κ), with κ the decay constant of the electron wave function. Ts is the total contact time. In the first theorem t0 is the capture time of one trap sheet; in the second it is the surface value τ₀.

In the sharp-front approximation, traps are full down to the depth x_f = ls·ln(Ts/τ₀) and empty beyond. With one-dimensional fields and 0 ≤ x_f ≤ ts, the pull-in voltages shift by the magnitude S = Bs·(ts·x_f − x_f²/2), where Bs = qN/ε and q is the elementary charge.
-/

open Real

namespace TrapFillingAndLogarithmicPullIn

/-- The filled fraction f = 1 − exp(−Ts/t0) of a trap sheet with capture time t0 satisfies the rate equation df/dTs = (1 − f)/t0. -/
theorem exponential_filling_satisfies_capture_rate_equation (Ts t0 : ℝ) (hTs : 0 < Ts) (ht0 : 0 < t0) :
    deriv (fun Ts ↦ 1 - exp ((-Ts) / t0)) Ts = (1 - (1 - exp ((-Ts) / t0))) / t0 := by
  have hder : HasDerivAt (fun Ts ↦ 1 - exp ((-Ts) / t0)) _ Ts :=
    ((hasDerivAt_id' _).fun_neg.div_const t0).exp.const_sub 1
  rw [hder.deriv]
  ring

/-- For the sharp-front shift S = Bs·(ts·x_f − x_f²/2) with x_f = ls·ln(Ts/t0), the drift per unit of the natural logarithm of contact time is Ts·dS/dTs = Bs·ls·(ts − x_f). -/
theorem sharp_front_shift_drift_per_log_time (ts Bs ls Ts t0 : ℝ) (hts : 0 < ts) (hBs : 0 < Bs) (hls : 0 < ls) (hTs : 0 < Ts)
    (ht0 : 0 < t0) :
    Ts * deriv (fun Ts ↦ Bs * (ts * ls * log (Ts / t0) - (ls * log (Ts / t0)) ^ 2 / 2)) Ts = Bs * ls * (ts - ls * log (Ts / t0)) := by
  have hder : HasDerivAt (fun Ts ↦ Bs * (ts * ls * log (Ts / t0) - (ls * log (Ts / t0)) ^ 2 / 2)) _ Ts :=
    (((((hasDerivAt_id' _).div_const t0).log (by positivity)).const_mul (ts * ls)).fun_sub ((((((hasDerivAt_id' _).div_const t0).log (by positivity)).const_mul ls).fun_pow 2).div_const 2)).const_mul Bs
  rw [hder.deriv]
  field_simp
  ring

end TrapFillingAndLogarithmicPullIn
